import Mathlib

/-!
# Dissolution threshold of a polymer resist: slope correction and chemical shot noise

A resist consists of equal chains with a ionizable sites, each ionized independently with probability p. A chain dissolves if its ionized fraction exceeds the threshold y (0 < y < 1, ay an integer). The dissolution probability S(p) is a binomial tail, with slope dS/dp = a·C(a, ay)·y^(ay)·(1−y)^(a(1−y)) at p = y. Stirling's formula, with leading correction 1/(12k) to ln k!, gives the large-a slope √(a/(2πy(1−y))) times exp(−ε), where ε = (1−y(1−y))/(12ay(1−y)).

A cell with b sites in total holds b/a independently dissolving chains. At threshold and for large a, its dissolved fraction has variance a/(4b). Dividing this by the squared slope gives the squared equivalent noise in p. These expressions are taken as given; the theorems verify the algebra that combines them.
-/

open Real

namespace DissolutionThresholdOfAPolymerResist

/-- The leading Stirling corrections of the three factorials in C(a, ay) combine as (1 − 1/y − 1/(1−y))/(12a), which equals −ε = −(1 − y(1−y))/(12ay(1−y)). -/
theorem stirling_corrections_sum_to_neg_epsilon (y a : ℝ) (hy : 0 < y) (ha : 0 < a) (hne : 1 - y ≠ 0) (hne1 : 12 * a * y * (1 - y) ≠ 0) :
    (1 - 1 / y - 1 / (1 - y)) / (12 * a) = (-(1 - y * (1 - y))) / (12 * a * y * (1 - y)) := by
  field_simp
  ring

/-- The leading variance a/(4b) of the dissolved fraction, times the inverse square 2πy(1−y)/a of the leading threshold slope, equals (π/2)·y(1−y)/b. At a fixed number b of sites in the cell, this leading squared noise in p does not depend on the chain length a. -/
theorem chain_length_cancels_in_leading_squared_noise (y a b : ℝ) (hy : 0 < y) (ha : 0 < a) (hb : 0 < b) :
    a / (4 * b) * (2 * π * y * (1 - y) / a) = π / 2 * y * (1 - y) / b := by
  field_simp
  ring

end DissolutionThresholdOfAPolymerResist
